import Mathlib

/-!
# Isothermal cure of an autocatalytic epoxy adhesive

An epoxy layer cures uniformly at constant temperature and volume. Its conversion α, the fraction of epoxide groups reacted, starts at zero. Each reacted group yields one hydroxyl; none is present initially or consumed. Epoxide reacts through two channels with constant coefficients, one proportional to its concentration, the other to the product of the epoxide and hydroxyl concentrations. Hence dα/dt = (k1 + k2·α)(1 − α). Here k1 is the uncatalysed rate constant and k2 is the autocatalytic coefficient times the initial epoxide concentration; both are positive, in s⁻¹. The working time is the time needed to reach the gel conversion.

In the theorems, x is a conversion, a is the conversion to be reached (the gel conversion for the working time), t is the time since cure began, and At is the closed-form conversion at time t. Physical conversions lie below 1; log is the natural logarithm.
-/

open Real

namespace IsothermalCureOfAnAutocatalyticEpoxy

/-- For a conversion x > 0 with x ≠ 1, the reciprocal of the cure rate (k1 + k2·x)(1 − x) equals the sum of k2/(k1 + k2·x) and 1/(1 − x), divided by k1 + k2. -/
theorem reciprocal_cure_rate_partial_fractions (k1 k2 x : ℝ) (hk1 : 0 < k1) (hk2 : 0 < k2) (hx : 0 < x)
    (hne : (k1 + k2 * x) * (1 - x) ≠ 0) (hne1 : 1 - x ≠ 0) :
    1 / ((k1 + k2 * x) * (1 - x)) = (k2 / (k1 + k2 * x) + 1 / (1 - x)) / (k1 + k2) := by
  field_simp
  ring

/-- For a > 0 with a ≠ 1, the derivative of the working-time expression log[(k1 + k2·a)/(k1(1 − a))]/(k1 + k2) with respect to the conversion a is the reciprocal of the cure rate at a. -/
theorem working_time_derivative_eq_reciprocal_rate (k1 k2 a : ℝ) (hk1 : 0 < k1) (hk2 : 0 < k2) (ha : 0 < a) (hne : k1 * (1 - a) ≠ 0)
    (hne1 : (k1 + k2 * a) * (1 - a) ≠ 0) :
    deriv (fun a ↦ log ((k1 + k2 * a) / (k1 * (1 - a))) / (k1 + k2)) a = 1 / ((k1 + k2 * a) * (1 - a)) := by
  have hder : HasDerivAt (fun a ↦ log ((k1 + k2 * a) / (k1 * (1 - a))) / (k1 + k2)) _ a :=
    (((((hasDerivAt_id' _).const_mul k2).const_add k1).fun_div (((hasDerivAt_id' _).const_sub 1).const_mul k1) hne).log (by positivity)).div_const (k1 + k2)
  rw [hder.deriv]
  field_simp
  ring

/-- The working-time expression is zero when the conversion to be reached is zero. -/
theorem working_time_vanishes_at_zero_conversion (k1 k2 : ℝ) (hk1 : 0 < k1) (hk2 : 0 < k2) (hne : k1 * (1 - 0) ≠ 0) :
    log ((k1 + k2 * 0) / (k1 * (1 - 0))) / (k1 + k2) = 0 := by
  norm_num

/-- At every time t > 0, the conversion At = k1(X − 1)/(k1·X + k2), with X = exp[(k1 + k2)t], satisfies the autocatalytic rate law: its time derivative is (k1 + k2·At)(1 − At). -/
theorem closed_form_conversion_satisfies_rate_law (k1 k2 t At : ℝ) (hk1 : 0 < k1) (hk2 : 0 < k2) (ht : 0 < t)
    (eAt : At = k1 * (exp ((k1 + k2) * t) - 1) / (k1 * exp ((k1 + k2) * t) + k2)) :
    deriv (fun t ↦ k1 * (exp ((k1 + k2) * t) - 1) / (k1 * exp ((k1 + k2) * t) + k2)) t = (k1 + k2 * At) * (1 - At) := by
  subst eAt
  have hder : HasDerivAt (fun t ↦ k1 * (exp ((k1 + k2) * t) - 1) / (k1 * exp ((k1 + k2) * t) + k2)) _ t :=
    ((((hasDerivAt_id' _).const_mul (k1 + k2)).exp.sub_const 1).const_mul k1).fun_div ((((hasDerivAt_id' _).const_mul (k1 + k2)).exp.const_mul k1).add_const k2) (by positivity)
  rw [hder.deriv]
  field_simp
  ring

/-- The closed-form conversion is zero at time t = 0. -/
theorem closed_form_conversion_starts_at_zero (k1 k2 : ℝ) (hk1 : 0 < k1) (hk2 : 0 < k2) :
    k1 * (exp ((k1 + k2) * 0) - 1) / (k1 * exp ((k1 + k2) * 0) + k2) = 0 := by
  norm_num

end IsothermalCureOfAnAutocatalyticEpoxy
